import Mathlib

/-!
# Error sensitivities of threshold, exponent and mobility in a thin-film transistor

An n-type gradual-channel transistor has the sheet conductance G(u) = A(u − V₀)^p above the threshold V₀, where u is the gate voltage minus the channel voltage. Readings at two gate voltages V₁ < V₂, with dd = V₂ − V₁, determine its parameters. The saturation currents are ia at V₁ and ib at V₂; sa and sb are the corresponding sums of transconductance and output conductance. In this model each ratio of current to sum equals the overdrive (gate voltage minus V₀) divided by p + 1. Hence ms is p + 1, V₀ = V₁ − ms·ia/sa, and rs is the overdrive at V₁ divided by dd. The symbol mus is the effective mobility at the source for gate voltage V₂, multiplied by the oxide capacitance per area and the channel's width-to-length ratio.
-/

open Real

namespace ErrorSensitivitiesOfThresholdExponentAnd

/-- The logarithmic derivative of p + 1 with respect to the saturation current at V₁ is rs, with the other readings held fixed. -/
theorem relative_sensitivity_of_exponent_plus_one_to_lower_current (ia ib sa sb dd ms rs : ℝ) (hia : 0 < ia) (hib : 0 < ib) (hsa : 0 < sa) (hsb : 0 < sb)
    (hdd : 0 < dd) (hne : ib / sb - ia / sa ≠ 0) (hne1 : ms ≠ 0)
    (ems : ms = dd / (ib / sb - ia / sa)) (ers : rs = ia / sa / (ib / sb - ia / sa)) :
    ia * deriv (fun ia ↦ dd / (ib / sb - ia / sa)) ia / ms = rs := by
  subst ers ems
  have hder : HasDerivAt (fun ia ↦ dd / (ib / sb - ia / sa)) _ ia :=
    (hasDerivAt_const _ dd).fun_div (((hasDerivAt_id' _).div_const sa).const_sub (ib / sb)) hne
  rw [hder.deriv]
  field_simp
  ring

/-- The logarithmic derivative of p + 1 with respect to the saturation current at V₂ is −(1 + rs), with the other readings held fixed. -/
theorem relative_sensitivity_of_exponent_plus_one_to_upper_current (ia ib sa sb dd ms rs : ℝ) (hia : 0 < ia) (hib : 0 < ib) (hsa : 0 < sa) (hsb : 0 < sb)
    (hdd : 0 < dd) (hne : ib / sb - ia / sa ≠ 0) (hne1 : ms ≠ 0)
    (ems : ms = dd / (ib / sb - ia / sa)) (ers : rs = ia / sa / (ib / sb - ia / sa)) :
    ib * deriv (fun ib ↦ dd / (ib / sb - ia / sa)) ib / ms = -(1 + rs) := by
  subst ers ems
  have hder : HasDerivAt (fun ib ↦ dd / (ib / sb - ia / sa)) _ ib :=
    (hasDerivAt_const _ dd).fun_div (((hasDerivAt_id' _).div_const sb).sub_const (ia / sa)) hne
  rw [hder.deriv]
  grind

/-- At fixed V₁, the derivative of the threshold V₀ with respect to the saturation current at V₂, multiplied by that current, equals the product of the two overdrives divided by dd. -/
theorem threshold_shift_per_relative_change_of_upper_current (ia ib sa sb dd ms : ℝ) (hia : 0 < ia) (hib : 0 < ib) (hsa : 0 < sa) (hsb : 0 < sb)
    (hdd : 0 < dd) (hne : ib / sb - ia / sa ≠ 0) (ems : ms = dd / (ib / sb - ia / sa)) :
    ib * deriv (fun ib ↦ (-(dd / (ib / sb - ia / sa))) * ia / sa) ib = ms * ia / sa * (ms * ib / sb) / dd := by
  subst ems
  have hder : HasDerivAt (fun ib ↦ (-(dd / (ib / sb - ia / sa))) * ia / sa) _ ib :=
    (((hasDerivAt_const _ dd).fun_div (((hasDerivAt_id' _).div_const sb).sub_const (ia / sa)) hne).fun_neg.mul_const ia).div_const sa
  rw [hder.deriv]
  field_simp
  ring

/-- At fixed V₁, the derivative of the threshold V₀ with respect to the saturation current at V₁, multiplied by that current, equals minus the product of the two overdrives divided by dd. -/
theorem threshold_shift_per_relative_change_of_lower_current (ia ib sa sb dd ms : ℝ) (hia : 0 < ia) (hib : 0 < ib) (hsa : 0 < sa) (hsb : 0 < sb)
    (hdd : 0 < dd) (hne : ib / sb - ia / sa ≠ 0) (ems : ms = dd / (ib / sb - ia / sa)) :
    ia * deriv (fun ia ↦ (-(dd / (ib / sb - ia / sa))) * ia / sa) ia = (-(ms * ia / sa)) * (ms * ib / sb) / dd := by
  subst ems
  have hder : HasDerivAt (fun ia ↦ (-(dd / (ib / sb - ia / sa))) * ia / sa) _ ia :=
    (((hasDerivAt_const _ dd).fun_div (((hasDerivAt_id' _).div_const sa).const_sub (ib / sb)) hne).fun_neg.fun_mul (hasDerivAt_id' _)).div_const sa
  rw [hder.deriv]
  field_simp
  ring

/-- The logarithmic derivative of the scaled mobility mus with respect to the saturation current at V₂ is rs, with the other readings held fixed. -/
theorem relative_sensitivity_of_mobility_to_upper_current (ia ib sa sb dd ms mus rs : ℝ) (hia : 0 < ia) (hib : 0 < ib) (hsa : 0 < sa)
    (hsb : 0 < sb) (hdd : 0 < dd) (hne : ib / sb - ia / sa ≠ 0) (hne1 : ib * ms ≠ 0)
    (hne2 : mus ≠ 0) (hne3 : ib * (dd / (ib / sb - ia / sa)) ≠ 0)
    (ems : ms = dd / (ib / sb - ia / sa)) (emus : mus = sb ^ 2 / (ib * ms))
    (ers : rs = ia / sa / (ib / sb - ia / sa)) :
    ib * deriv (fun ib ↦ sb ^ 2 / (ib * (dd / (ib / sb - ia / sa)))) ib / mus = rs := by
  subst ers emus ems
  have hder : HasDerivAt (fun ib ↦ sb ^ 2 / (ib * (dd / (ib / sb - ia / sa)))) _ ib :=
    (hasDerivAt_const _ (sb ^ 2)).fun_div ((hasDerivAt_id' _).fun_mul ((hasDerivAt_const _ dd).fun_div (((hasDerivAt_id' _).div_const sb).sub_const (ia / sa)) hne)) hne3
  rw [hder.deriv]
  field_simp
  ring

/-- The logarithmic derivative of the scaled mobility mus with respect to the saturation current at V₁ is −rs, with the other readings held fixed. -/
theorem relative_sensitivity_of_mobility_to_lower_current (ia ib sa sb dd ms mus rs : ℝ) (hia : 0 < ia) (hib : 0 < ib) (hsa : 0 < sa)
    (hsb : 0 < sb) (hdd : 0 < dd) (hne : ib / sb - ia / sa ≠ 0) (hne1 : ib * ms ≠ 0)
    (hne2 : mus ≠ 0) (hne3 : ib * (dd / (ib / sb - ia / sa)) ≠ 0)
    (ems : ms = dd / (ib / sb - ia / sa)) (emus : mus = sb ^ 2 / (ib * ms))
    (ers : rs = ia / sa / (ib / sb - ia / sa)) :
    ia * deriv (fun ia ↦ sb ^ 2 / (ib * (dd / (ib / sb - ia / sa)))) ia / mus = -rs := by
  subst ers emus ems
  have hder : HasDerivAt (fun ia ↦ sb ^ 2 / (ib * (dd / (ib / sb - ia / sa)))) _ ia :=
    (hasDerivAt_const _ (sb ^ 2)).fun_div (((hasDerivAt_const _ dd).fun_div (((hasDerivAt_id' _).div_const sa).const_sub (ib / sb)) hne).const_mul ib) hne3
  rw [hder.deriv]
  field_simp
  ring

/-- The logarithmic derivative of the scaled mobility mus with respect to the conductance sum at V₁ is rs, with the other readings held fixed. -/
theorem relative_sensitivity_of_mobility_to_lower_conductance_sum (ia ib sa sb dd ms mus rs : ℝ) (hia : 0 < ia) (hib : 0 < ib) (hsa : 0 < sa)
    (hsb : 0 < sb) (hdd : 0 < dd) (hne : ib / sb - ia / sa ≠ 0) (hne1 : ib * ms ≠ 0)
    (hne2 : mus ≠ 0) (hne3 : ib * (dd / (ib / sb - ia / sa)) ≠ 0)
    (ems : ms = dd / (ib / sb - ia / sa)) (emus : mus = sb ^ 2 / (ib * ms))
    (ers : rs = ia / sa / (ib / sb - ia / sa)) :
    sa * deriv (fun sa ↦ sb ^ 2 / (ib * (dd / (ib / sb - ia / sa)))) sa / mus = rs := by
  subst ers emus ems
  have hder : HasDerivAt (fun sa ↦ sb ^ 2 / (ib * (dd / (ib / sb - ia / sa)))) _ sa :=
    (hasDerivAt_const _ (sb ^ 2)).fun_div (((hasDerivAt_const _ dd).fun_div (((hasDerivAt_const _ ia).fun_div (hasDerivAt_id' _) (by positivity)).const_sub (ib / sb)) hne).const_mul ib) hne3
  rw [hder.deriv]
  field_simp
  ring

end ErrorSensitivitiesOfThresholdExponentAnd
